import Mathlib

/-!
# Radicands of the growth per cycle on a wire and in a pore in ligand-limited atomic layer deposition

In ligand-limited atomic layer deposition, adsorption stops when the retained ligands, each with a fixed footprint, fill a surface at a fixed height above the substrate. Each adsorbed metal atom then becomes a fixed volume of solid, and this solid forms a uniform shell.

Here rr is the radius of a cylindrical wire or pore at the start of the cycle, dd is the height of the ligand surface above the substrate, and gq is the thickness added per cycle on a plane. All three are positive.

A volume balance, taken as given, yields the thickness added in one cycle: √(rr² + 2·gq·(rr + dd)) − rr on a wire, and rr − √(rr² − 2·gq·(rr − dd)) in a pore with rr > dd. The theorems are algebraic identities that rewrite the two radicands using the length δ = dd − gq/2.
-/

open Real

namespace RadicandsOfTheGrowthPerCycle

/-- The radicand in the growth per cycle on a wire, rr² + 2·gq·(rr + dd), equals (rr + gq)² + 2·gq·δ, where δ = dd − gq/2. -/
theorem wire_radicand_eq_square_add_delta_term (rr dd gq : ℝ) (hrr : 0 < rr) (hdd : 0 < dd) (hgq : 0 < gq) :
    rr ^ 2 + 2 * gq * (rr + dd) = (rr + gq) ^ 2 + 2 * gq * (dd - gq / 2) := by
  ring

/-- The radicand in the growth per cycle in a cylindrical pore, rr² − 2·gq·(rr − dd), equals (rr − gq)² + 2·gq·δ, where δ = dd − gq/2. -/
theorem pore_radicand_eq_square_add_delta_term (rr dd gq : ℝ) (hrr : 0 < rr) (hdd : 0 < dd) (hgq : 0 < gq) :
    rr ^ 2 - 2 * gq * (rr - dd) = (rr - gq) ^ 2 + 2 * gq * (dd - gq / 2) := by
  ring

end RadicandsOfTheGrowthPerCycle
